# Visscher's staggered scheme conserves its staggered probability for a time-independent real symmetric Hamiltonian

## Two real sequences for one wavefunction

The wavefunction is represented here by two sequences of real vectors, $R_n$ and $I_n$, and the time-stepping scheme is a condition that these sequences satisfy. A theorem about the scheme then applies to every pair of sequences obeying the update rules, whatever the initial data.

The rules come from the Schrödinger equation $i\,\partial_t\psi = H\psi$ in units with $\hbar=1$. For a real matrix $H$ that does not depend on time and $\psi = R + iI$, separating real and imaginary parts gives

$$\dot R = H I, \qquad \dot I = -H R .$$

Each part is driven only by the other. With a time step $\tau$, one can therefore advance them alternately:

$$R_{n+1} = R_n + \tau H I_n, \qquad I_{n+1} = I_n - \tau H R_{n+1}.$$

The second update uses the new real part. Physically, $R_n$ belongs to the time $n\tau$ and $I_n$ to the time $(n+\tfrac12)\tau$, so each update is a midpoint rule. This reading of the indices is an interpretation; in the Lean file both sequences are simply indexed by natural numbers.

## The conserved quantity

Since $R_n$ and $I_n$ belong to different times, $\langle R_n,R_n\rangle+\langle I_n,I_n\rangle$ is not the squared norm of the wavefunction at a single instant, and in general it varies from step to step. The staggered probability instead combines one real part with the imaginary parts half a step before and after it:

$$P_n = \langle R_{n+1},R_{n+1}\rangle + \langle I_{n+1},I_n\rangle .$$

The main theorem says that if $H$ is real symmetric, then $P_n=P_0$ for every natural number $n$ and every real $\tau$. No smallness of the time step is needed. The initial data need not be normalised, so $P_0$ need not be 1.

## Conservation in two identities

Define a quadratic form in the stored pair,

$$E_n = \langle R_n,R_n\rangle + \langle I_n,I_n\rangle + \tau\langle I_n, H R_n\rangle .$$

First, undo the second update: $I_n = I_{n+1}+\tau H R_{n+1}$. Substituting this into $P_n$ gives

$$P_n = \langle R_{n+1},R_{n+1}\rangle + \langle I_{n+1},I_{n+1}\rangle + \tau\langle I_{n+1},HR_{n+1}\rangle = E_{n+1}.$$

This holds for any real $H$.

Second, insert the second update in the forward direction and use symmetry to move $H$ onto $I_n$:

$$\langle I_{n+1},I_n\rangle = \langle I_n,I_n\rangle - \tau\langle R_{n+1},HI_n\rangle .$$

The last term combines with the norm of the new real part. Because $R_{n+1}-\tau HI_n=R_n$,

$$\langle R_{n+1},R_{n+1}\rangle-\tau\langle R_{n+1},HI_n\rangle = \langle R_{n+1},R_n\rangle = \langle R_n,R_n\rangle+\tau\langle HI_n,R_n\rangle .$$

By symmetry once more, $\langle HI_n,R_n\rangle=\langle I_n,HR_n\rangle$, and so $P_n=E_n$.

Applying the second identity at step $n+1$ and the first at step $n$ gives $P_{n+1}=E_{n+1}=P_n$. Induction finishes the argument.

## Conservation forces symmetry

Suppose that $\tau\neq0$ and that $P_1=P_0$ for every solution. Write $r=R_1$ and $s=I_1$. These can be chosen freely, because the step can be run backwards: $I_0=s+\tau Hr$ and $R_0=r-\tau HI_0$. Using $P_0=E_1$ and expanding $P_1$ through the next update,

$$0=P_1-P_0 = 2\tau\big(\langle r,Hs\rangle-\langle s,Hr\rangle\big)+\tau^2\big(\langle Hs,Hs\rangle-\langle s,H^2s\rangle\big).$$

Setting $r=0$ shows that the second bracket vanishes for every $s$. The first must then vanish for all $r$ and $s$, which is the symmetry of $H$. For $\tau=0$ nothing moves, and conservation says nothing about $H$.

## From a conserved form to a bounded norm

Conservation of $P_n$ bounds the ordinary squared norm $N_n=\langle R_n,R_n\rangle+\langle I_n,I_n\rangle$ only if $E_n$ controls it. Assume that $H$ is symmetric, that $|\langle x,Hx\rangle|\le h\langle x,x\rangle$ for all real $x$, and that $|\tau|h<2$. The number $h$ bounds the magnitude of the energies that the discretised system can have. Polarization gives

$$4\langle I_n,HR_n\rangle=\langle I_n+R_n,H(I_n+R_n)\rangle-\langle I_n-R_n,H(I_n-R_n)\rangle .$$

The right-hand side is at most $h(\|I_n+R_n\|^2+\|I_n-R_n\|^2)=2hN_n$ in magnitude. Hence $|\langle I_n,HR_n\rangle|\le \tfrac h2N_n$, and

$$P_0=E_n\ge\Big(1-\frac{|\tau|h}{2}\Big)N_n,
\qquad\text{so}\qquad
N_n\le\frac{P_0}{1-|\tau|h/2}.$$

At the threshold this control can fail. If $Hv=ev$ and $\tau e=2$, then

$$R_n=(-1)^n(1-2n)\,v,\qquad I_n=(-1)^n\,2n\,v$$

solves the scheme. Since $\tau Hv=2v$, it is enough to check the coefficients of $v$: the first update gives $(-1)^n(1-2n+4n)=(-1)^{n+1}(1-2(n+1))$, and the second gives $(-1)^n(2n-2(1+2n))=(-1)^{n+1}2(n+1)$. The squared norm is $\big((2n-1)^2+(2n)^2\big)\langle v,v\rangle$, which grows quadratically when $v\ne0$.

## A single level

The smallest nontrivial system has one basis state, with $H$ equal to a number $e$. The stored pair is a point $(r,s)$ in the plane, and the conserved form is

$$E=r^2+s^2+\tau e\,rs .$$

For $|\tau e|<2$ its positive level sets are ellipses, so the motion stays bounded. For $\tau e=2$ the form becomes $(r+s)^2$, whose positive level sets are pairs of parallel lines, so it no longer confines the points. The growing solution above runs off along such a pair: with $v=1$ it has $r+s=(-1)^n$, alternating between the two lines, and $P_n=1$ at every step.

## The statement in Lean

The finite type `ι` labels grid points or basis states, and `H : Matrix ι ι ℝ` is the Hamiltonian. The notation `⬝ᵥ` is the real dot product, and `*ᵥ` applies a matrix to a vector. `IsVisscher H τ R I` states both update rules for all `n`, while `staggeredProb R I n` is $P_n$ and `modifiedNorm H τ R I n` is $E_n$.

The theorem `staggeredProb_conserved` assumes `H.IsSymm` and `IsVisscher H τ R I`, and concludes that `staggeredProb R I n = staggeredProb R I 0`. Solutions exist for any initial pair: `visscherStep` is the explicit one-step map, and `isVisscher_iterate` shows that iterating it satisfies the scheme.

The dot product carries no weights, which suits an orthonormal basis or a uniform grid. The Hamiltonian is real, finite-dimensional and independent of time. Complex Hermitian matrices, such as those that usually arise with a magnetic field, are not treated, nor are discretisation error and floating-point rounding.

In simulations with such a fixed, finite, real symmetric Hamiltonian and $|\tau|h<2$, $P_n$ offers a check on the propagation code: drift beyond rounding error indicates that the implemented updates, the matrix or the evaluation of $P_n$ differ from those assumed. A constant $P_n$ alone does not establish stability, as the single level shows.

```lean
import Mathlib

open Matrix

namespace VisscherStaggered

noncomputable section

variable {ι : Type*} [Fintype ι]

/-- The staggered scheme: the real part `R` is advanced with the old imaginary part `I`,
and the imaginary part is then advanced with the new real part. -/
def IsVisscher (H : Matrix ι ι ℝ) (τ : ℝ) (R I : ℕ → ι → ℝ) : Prop :=
  ∀ n, R (n + 1) = R n + τ • (H *ᵥ I n) ∧ I (n + 1) = I n - τ • (H *ᵥ R (n + 1))

/-- The staggered probability, built from one real part and two successive imaginary parts. -/
def staggeredProb (R I : ℕ → ι → ℝ) (n : ℕ) : ℝ :=
  R (n + 1) ⬝ᵥ R (n + 1) + I (n + 1) ⬝ᵥ I n

/-- The ordinary squared norm of the stored pair plus a cross term proportional to the
time step. -/
def modifiedNorm (H : Matrix ι ι ℝ) (τ : ℝ) (R I : ℕ → ι → ℝ) (n : ℕ) : ℝ :=
  R n ⬝ᵥ R n + I n ⬝ᵥ I n + τ * (I n ⬝ᵥ H *ᵥ R n)

/-- One time step of the scheme as a map on pairs (real part, imaginary part). -/
def visscherStep (H : Matrix ι ι ℝ) (τ : ℝ) (p : (ι → ℝ) × (ι → ℝ)) : (ι → ℝ) × (ι → ℝ) :=
  (p.1 + τ • (H *ᵥ p.2), p.2 - τ • (H *ᵥ (p.1 + τ • (H *ᵥ p.2))))

/-- Repeating the time step from any initial pair gives a solution of the scheme. -/
theorem isVisscher_iterate (H : Matrix ι ι ℝ) (τ : ℝ) (p : (ι → ℝ) × (ι → ℝ)) :
    IsVisscher H τ (fun k => ((visscherStep H τ)^[k] p).1)
      (fun k => ((visscherStep H τ)^[k] p).2) := by
  intro k
  simp only [Function.iterate_succ_apply']
  exact ⟨rfl, rfl⟩

/-- A real symmetric Hamiltonian has symmetric matrix elements between any two real vectors. -/
theorem symm_form {H : Matrix ι ι ℝ} (hH : H.IsSymm) (x y : ι → ℝ) :
    x ⬝ᵥ H *ᵥ y = y ⬝ᵥ H *ᵥ x := by
  rw [Matrix.dotProduct_mulVec, ← Matrix.mulVec_transpose, hH.eq, dotProduct_comm]

/-- The staggered probability of a step is the modified norm at the end of that step. -/
theorem staggeredProb_eq_next {H : Matrix ι ι ℝ} {τ : ℝ} {R I : ℕ → ι → ℝ}
    (h : IsVisscher H τ R I) (n : ℕ) :
    staggeredProb R I n = modifiedNorm H τ R I (n + 1) := by
  -- undo the update of the imaginary part
  have hI : I n = I (n + 1) + τ • (H *ᵥ R (n + 1)) := by
    rw [(h n).2, sub_add_cancel]
  unfold staggeredProb modifiedNorm
  have e : I (n + 1) ⬝ᵥ I n
      = I (n + 1) ⬝ᵥ I (n + 1) + τ * (I (n + 1) ⬝ᵥ H *ᵥ R (n + 1)) := by
    conv_lhs => rw [hI]
    rw [dotProduct_add, dotProduct_smul, smul_eq_mul]
  rw [e]
  ring

/-- For a symmetric Hamiltonian the staggered probability of a step is also the modified norm
at the start of that step. -/
theorem staggeredProb_eq_current {H : Matrix ι ι ℝ} (hH : H.IsSymm) {τ : ℝ}
    {R I : ℕ → ι → ℝ} (h : IsVisscher H τ R I) (n : ℕ) :
    staggeredProb R I n = modifiedNorm H τ R I n := by
  have h1 := symm_form hH (I n) (R (n + 1))
  have h2 := symm_form hH (I n) (R n)
  unfold staggeredProb modifiedNorm
  -- move H from the new real part onto the old imaginary part
  rw [(h n).2, sub_dotProduct, smul_dotProduct, dotProduct_comm (H *ᵥ R (n + 1)) (I n),
    h1, h2, (h n).1]
  simp only [add_dotProduct, dotProduct_add, smul_dotProduct, dotProduct_smul, smul_eq_mul]
  rw [dotProduct_comm (H *ᵥ I n) (R n)]
  ring

/-- For a real symmetric Hamiltonian and any real time step, the staggered probability keeps
its initial value at every step. -/
theorem staggeredProb_conserved {H : Matrix ι ι ℝ} (hH : H.IsSymm) {τ : ℝ}
    {R I : ℕ → ι → ℝ} (h : IsVisscher H τ R I) (n : ℕ) :
    staggeredProb R I n = staggeredProb R I 0 := by
  induction n with
  | zero => rfl
  | succ k ih => rw [staggeredProb_eq_current hH h (k + 1), ← staggeredProb_eq_next h k, ih]

/-- If, for one nonzero time step, the first two staggered probabilities agree for every
solution of the scheme, then the real matrix `H` is symmetric. -/
theorem isSymm_of_conserved {H : Matrix ι ι ℝ} {τ : ℝ} (hτ : τ ≠ 0)
    (hc : ∀ R I : ℕ → ι → ℝ, IsVisscher H τ R I → staggeredProb R I 1 = staggeredProb R I 0) :
    H.IsSymm := by
  classical
  -- the defect of conservation, with the state after one step chosen freely
  have key : ∀ r s : ι → ℝ, 2 * τ * (r ⬝ᵥ H *ᵥ s - s ⬝ᵥ H *ᵥ r)
      + τ ^ 2 * ((H *ᵥ s) ⬝ᵥ (H *ᵥ s) - s ⬝ᵥ H *ᵥ (H *ᵥ s)) = 0 := by
    intro r s
    obtain ⟨R, I, hv, hR, hI⟩ : ∃ R I : ℕ → ι → ℝ, IsVisscher H τ R I ∧ R 1 = r ∧ I 1 = s := by
      have hp : visscherStep H τ
          (r - τ • (H *ᵥ (s + τ • (H *ᵥ r))), s + τ • (H *ᵥ r)) = (r, s) := by
        simp only [visscherStep, sub_add_cancel, add_sub_cancel_right]
      exact ⟨_, _, isVisscher_iterate H τ _, congrArg Prod.fst hp, congrArg Prod.snd hp⟩
    have e := hc R I hv
    have e0 : staggeredProb R I 0 = modifiedNorm H τ R I 1 := staggeredProb_eq_next hv 0
    rw [e0] at e
    unfold staggeredProb modifiedNorm at e
    rw [(hv 1).2, (hv 1).1, hR, hI] at e
    simp only [Matrix.mulVec_add, Matrix.mulVec_smul, add_dotProduct, sub_dotProduct,
      dotProduct_add, smul_dotProduct, dotProduct_smul, smul_eq_mul] at e
    rw [dotProduct_comm (H *ᵥ s) r, dotProduct_comm (H *ᵥ r) s,
      dotProduct_comm (H *ᵥ (H *ᵥ s)) s] at e
    linear_combination e
  -- the part linear in r must vanish by itself
  have sym : ∀ r s : ι → ℝ, r ⬝ᵥ H *ᵥ s = s ⬝ᵥ H *ᵥ r := by
    intro r s
    have h0 := key 0 s
    simp only [Matrix.mulVec_zero, zero_dotProduct, dotProduct_zero, sub_self, mul_zero,
      zero_add] at h0
    have h1 : τ * (r ⬝ᵥ H *ᵥ s - s ⬝ᵥ H *ᵥ r) = 0 := by
      linear_combination (key r s - h0) / 2
    exact sub_eq_zero.mp ((mul_eq_zero.mp h1).resolve_left hτ)
  ext i j
  simpa using sym (Pi.single j 1) (Pi.single i 1)

/-- If `H` is real symmetric, `|⟨x, H x⟩| ≤ h ⟨x, x⟩` for all real `x`, and `|τ| h < 2`, then at
every step the ordinary squared norm is at most the initial staggered probability divided by `1 -
|τ| h / 2`. -/
theorem norm_bounded {H : Matrix ι ι ℝ} (hH : H.IsSymm) {τ h : ℝ}
    (hb : ∀ x : ι → ℝ, |x ⬝ᵥ H *ᵥ x| ≤ h * (x ⬝ᵥ x)) (hτ : |τ| * h < 2)
    {R I : ℕ → ι → ℝ} (hv : IsVisscher H τ R I) (n : ℕ) :
    R n ⬝ᵥ R n + I n ⬝ᵥ I n ≤ staggeredProb R I 0 / (1 - |τ| * h / 2) := by
  -- polarization bounds the cross term
  have cross : |I n ⬝ᵥ H *ᵥ R n| ≤ h / 2 * (R n ⬝ᵥ R n + I n ⬝ᵥ I n) := by
    have hp := abs_le.mp (hb (I n + R n))
    have hm := abs_le.mp (hb (I n - R n))
    have hs := symm_form hH (I n) (R n)
    simp only [Matrix.mulVec_add, Matrix.mulVec_sub, add_dotProduct, sub_dotProduct,
      dotProduct_add, dotProduct_sub] at hp hm
    obtain ⟨hp1, hp2⟩ := hp
    obtain ⟨hm1, hm2⟩ := hm
    rw [abs_le]
    constructor <;> linarith
  have hc : |τ * (I n ⬝ᵥ H *ᵥ R n)| ≤ |τ| * (h / 2 * (R n ⬝ᵥ R n + I n ⬝ᵥ I n)) := by
    rw [abs_mul]
    exact mul_le_mul_of_nonneg_left cross (abs_nonneg τ)
  have hl := neg_abs_le (τ * (I n ⬝ᵥ H *ᵥ R n))
  rw [le_div_iff₀ (by linarith), ← staggeredProb_conserved hH hv n,
    staggeredProb_eq_current hH hv n]
  unfold modifiedNorm
  linarith

/-- If `H v = e v` and `τ e = 2`, the scheme has a solution with initial real part `v` and initial
imaginary part `0` whose ordinary squared norm at step `n` is `(2n - 1)² + (2n)²` times that of `v`.
-/
theorem critical_step_growth {H : Matrix ι ι ℝ} {τ e : ℝ} {v : ι → ℝ}
    (hv : H *ᵥ v = e • v) (hτ : τ * e = 2) :
    ∃ R I : ℕ → ι → ℝ, IsVisscher H τ R I ∧ R 0 = v ∧ I 0 = 0 ∧
      ∀ n : ℕ, R n ⬝ᵥ R n + I n ⬝ᵥ I n
        = ((2 * (n : ℝ) - 1) ^ 2 + (2 * (n : ℝ)) ^ 2) * (v ⬝ᵥ v) := by
  refine ⟨fun n => ((-1 : ℝ) ^ n * (1 - 2 * (n : ℝ))) • v,
    fun n => ((-1 : ℝ) ^ n * (2 * (n : ℝ))) • v, ?_, by simp, by simp, ?_⟩
  · intro n
    constructor
    · simp only [Matrix.mulVec_smul, hv, smul_smul]
      rw [← add_smul]
      congr 1
      push_cast
      linear_combination (-((-1 : ℝ) ^ n * (2 * (n : ℝ)))) * hτ
    · simp only [Matrix.mulVec_smul, hv, smul_smul]
      rw [← sub_smul]
      congr 1
      push_cast
      linear_combination ((-1 : ℝ) ^ (n + 1) * (1 - 2 * ((n : ℝ) + 1))) * hτ
  · intro n
    have hs : ((-1 : ℝ) ^ n) ^ 2 = 1 := by
      rw [← pow_mul, mul_comm, pow_mul]
      norm_num
    simp only [smul_dotProduct, dotProduct_smul, smul_eq_mul]
    linear_combination ((2 * (n : ℝ) - 1) ^ 2 + (2 * (n : ℝ)) ^ 2) * (v ⬝ᵥ v) * hs

end

end VisscherStaggered
```

```lean
#print axioms VisscherStaggered.staggeredProb_conserved
#print axioms VisscherStaggered.isSymm_of_conserved
#print axioms VisscherStaggered.norm_bounded
#print axioms VisscherStaggered.critical_step_growth
```

```
'VisscherStaggered.staggeredProb_conserved' depends on axioms: [propext, Classical.choice, Quot.sound]
'VisscherStaggered.isSymm_of_conserved' depends on axioms: [propext, Classical.choice, Quot.sound]
'VisscherStaggered.norm_bounded' depends on axioms: [propext, Classical.choice, Quot.sound]
'VisscherStaggered.critical_step_growth' depends on axioms: [propext, Classical.choice, Quot.sound]
```

## How the proof follows the derivation

`symm_form` supplies the one property of a symmetric matrix that the argument uses, $\langle x,Hy\rangle=\langle y,Hx\rangle$. It rewrites the product with the transpose and then replaces the transpose by `H`.

`staggeredProb_eq_next` is the identity $P_n=E_{n+1}$. Its step `hI` undoes the imaginary update, and the equation `e` expands $\langle I_{n+1},I_n\rangle$ accordingly. The symmetry hypothesis is absent, as in the derivation.

`staggeredProb_eq_current` is the identity $P_n=E_n$. The facts `h1` and `h2` are the two uses of symmetry, applied to the new and the old real part. After the updates are substituted and the products expanded, `ring` checks the remaining cancellation. `staggeredProb_conserved` then joins the two identities in the induction step.

In `isSymm_of_conserved`, the statement `key` is the formula for $P_1-P_0$. The equation `hp` verifies that the backward step really leads to the chosen pair `(r, s)`. Subtracting the case $r=0$ isolates the antisymmetric part, and `hτ` allows division by $\tau$. Inserting standard basis vectors turns the resulting identity into equality of matrix entries.

In `norm_bounded`, the step `cross` is the polarization estimate: the assumed bound is applied to $I_n+R_n$ and $I_n-R_n$, and `linarith` combines the inequalities. The condition `|τ| * h < 2` makes the denominator positive, so the final division preserves the direction of the inequality.

`critical_step_growth` supplies the explicit sequences. Each update reduces to an identity between the coefficients of `v`, which `linear_combination` derives from `τ * e = 2`. The norm formula follows from $((-1)^n)^2=1$. This theorem needs only the eigenvector equation, not the symmetry of `H`.
